import Mathlib

/-!
# Stresses of a wedge disclination in a fivefold-twinned silver nanowire

Five twin sectors of a silver nanowire leave an angular gap w, which is closed elastically and forms a wedge disclination on the axis. The wire is modelled as a long, linear elastic, isotropic cylinder of radius a with zero axial strain. Its shear modulus is m, its Poisson's ratio p and its first Lamé constant lam = 2·m·p/(1 − 2p). At distance r from the axis, the radial displacement is taken as us = w·r/(4π)·[(1 − 2p)/(1 − p)·ln(r/a) − 1]. The radial strain err is the derivative of this displacement with respect to r, and the hoop strain is ett = us/r + w/(2π). Hooke's law gives the radial stress srr and the hoop stress stt, with tension positive. The abbreviation Ds stands for m/(2π(1 − p)).
-/

open Real

namespace StressesOfAWedgeDisclinationIn

/-- For the given radial displacement, Hooke's law yields the radial stress srr = Ds·w·ln(r/a). -/
theorem radial_stress_from_displacement (r a w m p Ds err us ett lam srr : ℝ) (hr : 0 < r) (ha : 0 < a) (hw : 0 < w) (hm : 0 < m)
    (hp : 0 < p) (hne : 2 * π * (1 - p) ≠ 0) (hne1 : 1 - p ≠ 0) (hne2 : 1 - 2 * p ≠ 0)
    (eDs : Ds = m / (2 * π * (1 - p)))
    (eerr : err = deriv (fun r ↦ w * r / (4 * π) * ((1 - 2 * p) / (1 - p) * log (r / a) - 1)) r)
    (eus : us = w * r / (4 * π) * ((1 - 2 * p) / (1 - p) * log (r / a) - 1))
    (eett : ett = us / r + w / (2 * π)) (elam : lam = 2 * m * p / (1 - 2 * p))
    (esrr : srr = (lam + 2 * m) * err + lam * ett) :
    srr = Ds * w * log (r / a) := by
  subst esrr elam eett eus eerr eDs
  have hder : HasDerivAt (fun r ↦ w * r / (4 * π) * ((1 - 2 * p) / (1 - p) * log (r / a) - 1)) _ r :=
    (((hasDerivAt_id' _).const_mul w).div_const (4 * π)).fun_mul (((((hasDerivAt_id' _).div_const a).log (by positivity)).const_mul ((1 - 2 * p) / (1 - p))).sub_const 1)
  rw [hder.deriv]
  field_simp
  ring

/-- For the same displacement, Hooke's law yields the hoop stress stt = Ds·w·(ln(r/a) + 1). -/
theorem hoop_stress_from_displacement (r a w m p Ds err us ett lam stt : ℝ) (hr : 0 < r) (ha : 0 < a) (hw : 0 < w) (hm : 0 < m)
    (hp : 0 < p) (hne : 2 * π * (1 - p) ≠ 0) (hne1 : 1 - p ≠ 0) (hne2 : 1 - 2 * p ≠ 0)
    (eDs : Ds = m / (2 * π * (1 - p)))
    (eerr : err = deriv (fun r ↦ w * r / (4 * π) * ((1 - 2 * p) / (1 - p) * log (r / a) - 1)) r)
    (eus : us = w * r / (4 * π) * ((1 - 2 * p) / (1 - p) * log (r / a) - 1))
    (eett : ett = us / r + w / (2 * π)) (elam : lam = 2 * m * p / (1 - 2 * p))
    (estt : stt = lam * err + (lam + 2 * m) * ett) :
    stt = Ds * w * (log (r / a) + 1) := by
  subst estt elam eett eus eerr eDs
  have hder : HasDerivAt (fun r ↦ w * r / (4 * π) * ((1 - 2 * p) / (1 - p) * log (r / a) - 1)) _ r :=
    (((hasDerivAt_id' _).const_mul w).div_const (4 * π)).fun_mul (((((hasDerivAt_id' _).div_const a).log (by positivity)).const_mul ((1 - 2 * p) / (1 - p))).sub_const 1)
  rw [hder.deriv]
  field_simp
  ring

end StressesOfAWedgeDisclinationIn
